import Mathlib

/-!
# Mean and variance of a soft-bounded flash memory weight

A flash cell stores an analogue weight w, its conductance normalised so that the lowest value is 0 and the highest is 1. Each update writes one random bit, which is +1 or −1 with equal probability and independent of the present weight. For +1 the weight goes from w to w + a(1 − w), for −1 from w to w − a w. The update fraction a lies between 0 and 1, so each step is proportional to the remaining distance to the bound. Deviations of the weight are measured from the midpoint 1/2. After very many updates the weight has the mean 1/2 and the stationary variance a/[4(2 − a)].
-/

open Real

namespace MeanAndVarianceOfASoft

/-- The deviation of the weight from 1/2 after one update, averaged over the two equally likely bits, is 1 − a times the deviation before it. -/
theorem mean_deviation_after_update (w a : ℝ) (hw : 0 < w) (ha : 0 < a) :
    (w + a * (1 - w) - 1 / 2 + (w - a * w - 1 / 2)) / 2 = (1 - a) * (w - 1 / 2) := by
  ring

/-- The squared deviation of the weight from 1/2 after one update, averaged over the two equally likely bits, is (1 − a)² times the squared deviation before it, plus a²/4. -/
theorem mean_square_deviation_after_update (w a : ℝ) (hw : 0 < w) (ha : 0 < a) :
    ((w + a * (1 - w) - 1 / 2) ^ 2 + (w - a * w - 1 / 2) ^ 2) / 2 = (1 - a) ^ 2 * (w - 1 / 2) ^ 2 + a ^ 2 / 4 := by
  ring

/-- Multiplying the stationary variance a/[4(2 − a)] by (1 − a)² lowers it by exactly a²/4, the amount that the new bit adds in each update. -/
theorem stationary_variance_balance (a : ℝ) (ha : 0 < a) (hne : 4 * (2 - a) ≠ 0) :
    (1 - a) ^ 2 * a / (4 * (2 - a)) = a / (4 * (2 - a)) - a ^ 2 / 4 := by
  grind

end MeanAndVarianceOfASoft
